import Mathlib

/-!
# Rounding errors in mixed-precision iterative refinement

Iterative refinement solves an n×n system Ax = b using low-precision LU factors and higher-precision residuals. In elimination and substitution, yy is the computed value of (s0 − a1·p1 − a2·p2)/p3: rounding multiplies the products by 1+e1, 1+e2 and divides the two differences and the quotient by 1+d1, 1+d2, 1+d3.

In the maximum norm, ep is an iterate's relative error, Ca = ‖|A⁻¹||A|‖, Cx = ‖|A⁻¹||A||x|‖/‖x‖, and ph bounds ‖I − M⁻¹A‖, where M is the perturbed matrix the low-precision solve effectively uses. The working unit roundoff is uu, and gr = (n+1)u_r/(1 − (n+1)u_r), with u_r the residual's unit roundoff. It is taken as given that the next relative error is at most Z = ph·ep + (1+ph)·gr·(2·Cx + Ca·ep) before the update is rounded, and Z + uu·(1+Z) afterwards. The variables, including the rounding errors, are assumed positive.
-/

open Real

namespace RoundingErrorsInMixedPrecisionIterative

/-- For two subtracted products followed by a division, with positive data and rounding errors, the unperturbed starting value s0 equals exactly the sum of a1·p1, a2·p2 and yy·p3, carrying one, two and three rounding factors respectively. -/
theorem rounding_factors_move_onto_products (s0 a1 a2 p1 p2 p3 e1 e2 d1 d2 d3 yy : ℝ) (hs0 : 0 < s0) (ha1 : 0 < a1) (ha2 : 0 < a2)
    (hp1 : 0 < p1) (hp2 : 0 < p2) (hp3 : 0 < p3) (he1 : 0 < e1) (he2 : 0 < e2) (hd1 : 0 < d1)
    (hd2 : 0 < d2) (hd3 : 0 < d3)
    (eyy : yy = ((s0 - a1 * p1 * (1 + e1)) / (1 + d1) - a2 * p2 * (1 + e2)) / ((1 + d2) * p3 * (1 + d3))) :
    a1 * p1 * (1 + e1) + a2 * p2 * (1 + e2) * (1 + d1) + yy * p3 * (1 + d1) * (1 + d2) * (1 + d3) = s0 := by
  subst eyy
  field_simp
  ring

/-- The derivative of the one-pass error bound Z + uu·(1+Z) with respect to the current relative error ep is (1+uu)·(ph + (1+ph)·gr·Ca). -/
theorem slope_of_one_pass_error_bound (ph gr Ca Cx uu ep : ℝ) (hph : 0 < ph) (hgr : 0 < gr) (hCa : 0 < Ca) (hCx : 0 < Cx)
    (huu : 0 < uu) (hep : 0 < ep) :
    deriv (fun ep ↦ ph * ep + (1 + ph) * gr * (2 * Cx + Ca * ep) + uu * (1 + (ph * ep + (1 + ph) * gr * (2 * Cx + Ca * ep)))) ep = (1 + uu) * (ph + (1 + ph) * gr * Ca) := by
  have hder : HasDerivAt (fun ep ↦ ph * ep + (1 + ph) * gr * (2 * Cx + Ca * ep) + uu * (1 + (ph * ep + (1 + ph) * gr * (2 * Cx + Ca * ep)))) _ ep :=
    (((hasDerivAt_id' _).const_mul ph).fun_add ((((hasDerivAt_id' _).const_mul Ca).const_add (2 * Cx)).const_mul ((1 + ph) * gr))).fun_add (((((hasDerivAt_id' _).const_mul ph).fun_add ((((hasDerivAt_id' _).const_mul Ca).const_add (2 * Cx)).const_mul ((1 + ph) * gr))).const_add 1).const_mul uu)
  rw [hder.deriv]
  ring

/-- At zero current error, ep = 0, the one-pass error bound Z + uu·(1+Z) equals 2·(1+uu)·(1+ph)·gr·Cx + uu. -/
theorem one_pass_error_bound_at_zero_error (ph gr Ca Cx uu : ℝ) (hph : 0 < ph) (hgr : 0 < gr) (hCa : 0 < Ca) (hCx : 0 < Cx)
    (huu : 0 < uu) :
    ph * 0 + (1 + ph) * gr * (2 * Cx + Ca * 0) + uu * (1 + (ph * 0 + (1 + ph) * gr * (2 * Cx + Ca * 0))) = 2 * (1 + uu) * (1 + ph) * gr * Cx + uu := by
  ring

end RoundingErrorsInMixedPrecisionIterative
